import Mathlib

/-!
# Octahedral top: centrifugal distortion and the quartic tensor term

An octahedral molecule rotates with angular momentum J (in units of ħ); its fourfold axes are the coordinate axes. At fixed classical J, a distortion Q with force constant kap changes the inverse inertia tensor by μQ, adding the energy bb·Q/2 + kap·Q²/2, where bb = ħ²(J·μJ).

Through degree four, the Hamiltonian's anisotropic part is proportional to T = Jx⁴+Jy⁴+Jz⁴−3XX²/5+XX/5, with XX = J(J+1). Here Jx⁴+Jy⁴ = (J₊⁴+J₋⁴+S)/8, where S sums the six orderings of two raising and two lowering operators. In the state with Jz = K, Spath is the diagonal element of S, whose expression through a(K) = XX−K(K+1) is taken as a premise, and dgen is the closed form for the diagonal element of 10T.

Classically, x, y, z are the direction cosines of J, and the energy depends on direction through x⁴+y⁴+z⁴.
-/

open Real

namespace OctahedralTopCentrifugalDistortionAndThe

/-- For positive kap and bb, the derivative of the distortion energy bb·Q/2 + kap·Q²/2 with respect to Q vanishes at Q = −bb/(2·kap). This is written as derivative + 1 = 1. -/
theorem distortion_energy_stationary (kap bb : ℝ) (hkap : 0 < kap) (hbb : 0 < bb) :
    deriv (fun Q ↦ bb * Q / 2 + kap * Q ^ 2 / 2) ((-bb) / (2 * kap)) + 1 = 1 := by
  have hder : HasDerivAt (fun Q ↦ bb * Q / 2 + kap * Q ^ 2 / 2) _ ((-bb) / (2 * kap)) :=
    (((hasDerivAt_id' _).const_mul bb).div_const 2).fun_add ((((hasDerivAt_id' _).fun_pow 2).const_mul kap).div_const 2)
  rw [hder.deriv]
  grind

/-- For positive kap and bb, the distortion energy at Q = −bb/(2·kap) equals −bb²/(8·kap). -/
theorem distortion_energy_at_stationary_point (kap bb : ℝ) (hkap : 0 < kap) (hbb : 0 < bb) :
    bb * ((-bb) / (2 * kap)) / 2 + kap * ((-bb) / (2 * kap)) ^ 2 / 2 = (-bb ^ 2) / (8 * kap) := by
  field_simp
  ring

/-- The diagonal sum over the six orderings, Spath = a(K)a(K+1) + a(K−1)a(K−2) + (a(K) + a(K−1))², equals 6[(XX − K²)² + K²] − 4(XX − K²). -/
theorem ladder_ordering_sum_closed_form (XX K Spath : ℝ) (hXX : 0 < XX)
    (eSpath : Spath = (XX - K * (K + 1)) * (XX - (K + 1) * (K + 2)) + (XX - (K - 1) * K) * (XX - (K - 2) * (K - 1)) + (2 * XX - K * (K + 1) - (K - 1) * K) ^ 2) :
    Spath = 6 * ((XX - K ^ 2) ^ 2 + K ^ 2) - 4 * (XX - K ^ 2) := by
  subst eSpath
  ring

/-- With Spath given by the sum over the six orderings, the expression 10(Spath/8 + K⁴ − 3XX²/5 + XX/5) for the diagonal element of 10T equals dgen = [35(K⁴ − K²) − 30(XX − 2)K² + 3XX(XX − 2)]/2. -/
theorem tensor_term_diagonal_closed_form (XX K Spath dgen : ℝ) (hXX : 0 < XX)
    (eSpath : Spath = (XX - K * (K + 1)) * (XX - (K + 1) * (K + 2)) + (XX - (K - 1) * K) * (XX - (K - 2) * (K - 1)) + (2 * XX - K * (K + 1) - (K - 1) * K) ^ 2)
    (edgen : dgen = (35 * (K ^ 4 - K ^ 2) - 30 * (XX - 2) * K ^ 2 + 3 * XX * (XX - 2)) / 2) :
    10 * (Spath / 8 + K ^ 4 - 3 * XX ^ 2 / 5 + XX / 5) = dgen := by
  subst edgen eSpath
  ring

/-- For positive x, y, z, the product (x + y + z)(−x + y + z)(x − y + z)(x + y − z) equals (x² + y² + z²)² − 2(x⁴ + y⁴ + z⁴). -/
theorem four_plane_product_eq_quartic_form (x y z : ℝ) (hx : 0 < x) (hy : 0 < y) (hz : 0 < z) :
    (x + y + z) * ((-x) + y + z) * (x - y + z) * (x + y - z) = (x ^ 2 + y ^ 2 + z ^ 2) ^ 2 - 2 * (x ^ 4 + y ^ 4 + z ^ 4) := by
  ring

end OctahedralTopCentrifugalDistortionAndThe
